import Mathlib

/-!
# Logarithmic corrections to the Landau theory of a uniaxial ferroelectric

A rigid uniaxial ferroelectric has the Landau free energy density ½A·t·P² + ¼B·P⁴, with polarisation P and t = (T − T_c)/T_c. Dipolar fluctuations are integrated out at one-loop order from the cutoff wavevector Λ down to q, with l = 2 ln(Λ/q). K is k_B·T_c times the integral of the inverse squared fluctuation stiffness per unit l. The quadratic and quartic coefficients become A/w and B/w³, where w is the cube root of 1 + 9KBl. Below T_c, tau = −t.

For the critical isotherm, y = P/P₀, where P₀ is the polarisation at which 3bP² equals the gradient stiffness at Λ, and b is the original quartic coefficient. There B stands for b·P₀⁴, and X = 9Kb.
-/

open Real

namespace LogarithmicCorrectionsToTheLandauTheory

/-- The quartic coefficient b(l) = B/(1 + 9KBl) satisfies the one-loop flow equation db/dl = −9K·b². -/
theorem running_quartic_coefficient_satisfies_flow_equation (B K l : ℝ) (hB : 0 < B) (hK : 0 < K) (hl : 0 < l) :
    deriv (fun l ↦ B / (1 + 9 * K * B * l)) l = (-9) * K * (B / (1 + 9 * K * B * l)) ^ 2 := by
  have hder : HasDerivAt (fun l ↦ B / (1 + 9 * K * B * l)) _ l :=
    (hasDerivAt_const _ B).fun_div (((hasDerivAt_id' _).const_mul (9 * K * B)).const_add 1) (by positivity)
  rw [hder.deriv]
  field_simp
  ring

/-- At the polarisation P = √(A·tau/B)·w, the quartic field term B·P³/w³ equals the magnitude A·tau·P/w of the quadratic one. -/
theorem quartic_and_quadratic_field_terms_balance_at_spontaneous_polarisation (A B w tau : ℝ) (hA : 0 < A) (hB : 0 < B) (hw : 0 < w) (htau : 0 < tau) :
    B * (√(A * tau / B) * w) ^ 3 / w ^ 3 = A * tau / w * √(A * tau / B) * w := by
  grind

/-- With ℓ = 1 + X ln(1/y²), the derivative of the free energy density B·y⁴/(4ℓ) with respect to the reduced polarisation y is B·y³/ℓ times the factor 1 + X/(2ℓ), wherever ℓ is nonzero. -/
theorem critical_isotherm_with_derivative_of_logarithm (B X y : ℝ) (hB : 0 < B) (hX : 0 < X) (hy : 0 < y)
    (hne : 4 * (1 + X * log (1 / y ^ 2)) ≠ 0) (hne1 : 1 + X * log (1 / y ^ 2) ≠ 0)
    (hne2 : 2 * (1 + X * log (1 / y ^ 2)) ≠ 0) :
    deriv (fun y ↦ B * y ^ 4 / (4 * (1 + X * log (1 / y ^ 2)))) y = B * y ^ 3 / (1 + X * log (1 / y ^ 2)) * (1 + X / (2 * (1 + X * log (1 / y ^ 2)))) := by
  have hder : HasDerivAt (fun y ↦ B * y ^ 4 / (4 * (1 + X * log (1 / y ^ 2)))) _ y :=
    (((hasDerivAt_id' _).fun_pow 4).const_mul B).fun_div ((((((hasDerivAt_const _ 1).fun_div ((hasDerivAt_id' _).fun_pow 2) (by positivity)).log (by positivity)).const_mul X).const_add 1).const_mul 4) hne
  rw [hder.deriv]
  field_simp
  ring

end LogarithmicCorrectionsToTheLandauTheory
